import Mathlib

/-!
# Energy of an electrode that exchanges charge with a potentiostat

An electrode with capacitance cc per cell (nuclei clamped) exchanges charge with a potentiostat. In the first theorem, us is the potential deviation δU caused by a small nuclear displacement at fixed charge. A subsequent charge flow δQ changes the energy of cell plus potentiostat by δU·δQ + δQ²/(2·cc) to second order.

The second theorem concerns a model of CO upright on rigid Pt(111), with energy per cell
E = w1·x²/2 + w2·y²/2 + (uz + b1·x + b2·y)·qmod + qmod²/(2·cc).
Here x and y are the C–O and Pt–C bond extensions, w1 and w2 their force constants, b1 and b2 the derivatives of the electrode potential with respect to x and y at fixed charge, qmod the charge per cell, uz the potential of the uncharged, undisplaced electrode, and us the potentiostat's set potential.
-/

open Real

namespace EnergyOfAnElectrodeThatExchanges

/-- For a positive capacitance cc and a positive potential deviation δU = us, the second-order energy change δU·δQ + δQ²/(2·cc) at the charge flow δQ = −cc·δU equals −cc·δU²/2. -/
theorem energy_change_from_compensating_charge_flow (cc us : ℝ) (hcc : 0 < cc) (hus : 0 < us) :
    us * ((-cc) * us) + ((-cc) * us) ^ 2 / (2 * cc) = (-cc) * us ^ 2 / 2 := by
  field_simp
  ring

/-- In the CO model with charge qmod = cc·(us − uz − b1·x − b2·y), the quantity E − us·qmod, which is the energy of cell plus potentiostat up to a constant, equals the harmonic bond energy w1·x²/2 + w2·y²/2 minus cc·(us − uz − b1·x − b2·y)²/2. The identity is stated for positive bond extensions, force constants, slopes b1 and b2, capacitance and potentials us and uz. -/
theorem co_model_energy_at_fixed_potential (x y w1 w2 b1 b2 cc us uz qmod : ℝ) (hx : 0 < x) (hy : 0 < y) (hw1 : 0 < w1)
    (hw2 : 0 < w2) (hb1 : 0 < b1) (hb2 : 0 < b2) (hcc : 0 < cc) (hus : 0 < us) (huz : 0 < uz)
    (eqmod : qmod = cc * (us - uz - b1 * x - b2 * y)) :
    w1 * x ^ 2 / 2 + w2 * y ^ 2 / 2 + (uz + b1 * x + b2 * y) * qmod + qmod ^ 2 / (2 * cc) - us * qmod = w1 * x ^ 2 / 2 + w2 * y ^ 2 / 2 - cc * (us - uz - b1 * x - b2 * y) ^ 2 / 2 := by
  subst eqmod
  field_simp
  ring

end EnergyOfAnElectrodeThatExchanges
